import Mathlib

/-!
# Störmer cutoff rigidity in a magnetic dipole field

A particle of charge q, momentum p and rigidity pc/|q| moves under the Lorentz force of a static, south-pointing magnetic dipole of moment μ. In SI units, Cd = μ₀μ/(4π). rho is the distance from the axis, z the height north of the equatorial plane, r = √(rho² + z²), and Bax the field's z component. u is the cosine of the magnetic latitude, and x = r/ℓ, with Störmer length ℓ = √(|q|·Cd/p). k (kfun as a function of position) is sign(q) times the westward direction cosine of the motion. With J the conserved canonical angular momentum about the axis, g = −sign(q)·J/(2pℓ) obeys the Störmer integral 2g = k·x·u + u²/x. At g = 1 this is a quadratic in 1/x, whose larger root is yp. Rfun is the Störmer cutoff rigidity in units of c·Cd/r².
-/

open Real

namespace StRmerCutoffRigidityInA

/-- At a point off the axis and north of the equatorial plane, the axial component Cd·(1/r³ − 3z²/r⁵) of the dipole field equals Bax = Cd·(rho² − 2z²)/r⁵. -/
theorem dipole_axial_field_in_cylindrical_coordinates (rho z Cd Bax : ℝ) (hrho : 0 < rho) (hz : 0 < z) (hCd : 0 < Cd)
    (hne : (√(rho ^ 2 + 0 ^ 2 + z ^ 2)) ^ 3 ≠ 0)
    (hne1 : (√(rho ^ 2 + 0 ^ 2 + z ^ 2)) ^ 5 ≠ 0)
    (eBax : Bax = Cd * (rho ^ 2 - 2 * z ^ 2) / (√(rho ^ 2 + z ^ 2)) ^ 5) :
    Cd * (1 / (√(rho ^ 2 + 0 ^ 2 + z ^ 2)) ^ 3 - 3 * z ^ 2 / (√(rho ^ 2 + 0 ^ 2 + z ^ 2)) ^ 5) = Bax := by
  subst eBax
  field_simp
  rw [Real.sq_sqrt (by positivity)]
  ring

/-- For positive x, u and g, the direction cosine kfun = 2g/(x·u) − u/x² satisfies the Störmer integral (kfun·x·u + u²/x)/2 = g. -/
theorem direction_cosine_satisfies_stormer_integral (x u g kfun : ℝ) (hx : 0 < x) (hu : 0 < u) (hg : 0 < g)
    (ekfun : kfun = 2 * g / (x * u) - u / x ^ 2) :
    (kfun * x * u + u ^ 2 / x) / 2 = g := by
  subst ekfun
  field_simp
  ring

/-- The scaled cutoff rigidity Rfun = u⁴/(1 + √(1 − k·u³))² equals 1/yp², where yp = (1 + √(1 − k·u³))/u². -/
theorem scaled_cutoff_eq_inverse_square_of_larger_root (u k Rfun yp : ℝ) (hu : 0 < u) (hne : (1 + √(1 - k * u ^ 3)) ^ 2 ≠ 0) (hne1 : yp ^ 2 ≠ 0)
    (eRfun : Rfun = u ^ 4 / (1 + √(1 - k * u ^ 3)) ^ 2)
    (eyp : yp = (1 + √(1 - k * u ^ 3)) / u ^ 2) :
    Rfun = 1 / yp ^ 2 := by
  subst eyp eRfun
  field_simp

/-- In the equatorial plane, u = 1, and for positive x and g, the direction cosine 2g/x − 1/x² equals g² − (g − 1/x)². -/
theorem equatorial_direction_cosine_completed_square (x g : ℝ) (hx : 0 < x) (hg : 0 < g) :
    2 * g / (x * 1) - 1 / x ^ 2 = g ^ 2 - (g - 1 / x) ^ 2 := by
  ring

end StRmerCutoffRigidityInA
